import Mathlib

/-!
# Energy of stripe domains in an ultrathin perpendicular film

An infinite film of thickness d and magnetization Ms is magnetized perpendicularly in alternating stripes of width w (period 2w), at zero field. Walls have constant energy σ per area; lam = πσ/(μ₀Ms²d) and ε = μ₀Ms²d²/π. For sharp walls, the square-wave harmonic of order x (physically odd, here any positive real) has amplitude Mₓ = 4Ms/(xπ), wavenumber k = xπ/w and magnetostatic energy μ₀Mₓ²(1 − exp(−kd))/(4k) per film area.

The reduced energy is the stripes' energy per film area, minus the uniform film's, divided by ε. For w far exceeding d and the wall width, it is taken as (lam − ln(2w/(πd)) − 3/2)/w from surface charges with sharp walls, and as (lam − ln(2w/(πg)))/w from wall currents. Here g is the current-weighted geometric mean distance of a wall's cross-section from itself.
-/

open Real

namespace EnergyOfStripeDomainsInAn

/-- In units of μ₀Ms², the magnetostatic energy per film area of the harmonic of order x equals (4w/π³)(1 − exp(−xπd/w))/x³. -/
theorem magnetostatic_energy_of_one_harmonic (d w x : ℝ) (hd : 0 < d) (hw : 0 < w) (hx : 0 < x) :
    (4 / (x * π)) ^ 2 * (1 - exp ((-x) * π * d / w)) / (4 * x * π / w) = 4 * w / π ^ 3 * (1 - exp ((-x) * π * d / w)) / x ^ 3 := by
  field_simp

/-- The derivative with respect to the stripe width w of the reduced energy from surface charges, at fixed d and lam, multiplied by w², equals ln(2w/(πd)) + 1/2 − lam. -/
theorem width_derivative_of_surface_charge_energy (d w lam : ℝ) (hd : 0 < d) (hw : 0 < w) (hlam : 0 < lam) :
    w ^ 2 * deriv (fun w ↦ (lam - log (2 * w / (π * d)) - 3 / 2) / w) w = log (2 * w / (π * d)) + 1 / 2 - lam := by
  have hder : HasDerivAt (fun w ↦ (lam - log (2 * w / (π * d)) - 3 / 2) / w) _ w :=
    ((((((hasDerivAt_id' _).const_mul 2).div_const (π * d)).log (by positivity)).const_sub lam).sub_const (3 / 2)).fun_div (hasDerivAt_id' _) (by positivity)
  rw [hder.deriv]
  field_simp
  ring

/-- The derivative with respect to the stripe width w of the reduced energy from wall currents, at fixed g and lam, multiplied by w², equals ln(2w/(πg)) − 1 − lam. -/
theorem width_derivative_of_wall_current_energy (w g lam : ℝ) (hw : 0 < w) (hg : 0 < g) (hlam : 0 < lam) :
    w ^ 2 * deriv (fun w ↦ (lam - log (2 * w / (π * g))) / w) w = log (2 * w / (π * g)) - 1 - lam := by
  have hder : HasDerivAt (fun w ↦ (lam - log (2 * w / (π * g))) / w) _ w :=
    (((((hasDerivAt_id' _).const_mul 2).div_const (π * g)).log (by positivity)).const_sub lam).fun_div (hasDerivAt_id' _) (by positivity)
  rw [hder.deriv]
  field_simp
  ring

end EnergyOfStripeDomainsInAn
